import Mathlib

/-!
# Growth time of ripples on a heated metal filament: temperature and thermal expansion

A long cylindrical metal filament of radius r₀ carries small axisymmetric ripples. Atoms move only by diffusion along its interface, driven by curvature, with isotropic interface energy γ and no stress from the surroundings. In linear theory the fastest ripple grows by a factor e in the time τ = 4r₀⁴k_BT/(DₛγnₛΩ²), where Dₛ = D₀ exp(−E/(k_BT)) is the interface diffusivity. With D₀, E, γ, nₛ, Ω and r₀ fixed, τ is proportional to T exp(E/(k_BT)).

In the theorems, th is the absolute temperature T, and Ek is E/k_B, the activation energy divided by Boltzmann's constant. Further, rho is the radius r₀, nn is the number nₛ of mobile atoms per interface area, om is the atomic volume Ω, and sc is the factor by which thermal expansion multiplies all lengths in the metal. All six are positive.
-/

open Real

namespace GrowthTimeOfRipplesOnA

/-- The factor T exp(E/(k_BT)) of the growth time has logarithmic slope 1 − E/(k_BT): this is T times the derivative of its logarithm with respect to T. -/
theorem logarithmic_temperature_slope_of_growth_time (th Ek : ℝ) (hth : 0 < th) (hEk : 0 < Ek) :
    deriv (fun th ↦ log (th * exp (Ek / th))) th * th = 1 - Ek / th := by
  have hder : HasDerivAt (fun th ↦ log (th * exp (Ek / th))) _ th :=
    ((hasDerivAt_id' _).fun_mul ((hasDerivAt_const _ Ek).fun_div (hasDerivAt_id' _) (by positivity)).exp).log (by positivity)
  rw [hder.deriv]
  field_simp
  ring

/-- The factor r₀⁴/(nₛΩ²) of the growth time is unchanged when the radius is multiplied by sc, the number of mobile atoms per area is divided by sc², and the atomic volume is multiplied by sc³. -/
theorem growth_time_factor_invariant_under_uniform_expansion (rho sc nn om : ℝ) (hrho : 0 < rho) (hsc : 0 < sc) (hnn : 0 < nn) (hom : 0 < om) :
    (sc * rho) ^ 4 / (nn / sc ^ 2 * (sc ^ 3 * om) ^ 2) = rho ^ 4 / (nn * om ^ 2) := by
  field_simp

end GrowthTimeOfRipplesOnA
